import Mathlib

/-!
# Capillary limit of a tube wick working against gravity

A wick of straight circular tubes lifts a fully wetting liquid to an evaporator above the condenser. The flow is steady, laminar and fully developed, the vapour pressure is uniform, and all heat is carried as latent heat. The capillary limit is the greatest heat flow the menisci can sustain. Wick cross-section and pore fraction are fixed when the tube radius varies.

rr is the tube radius (with two kinds of tube, that of the wide ones), s0 the surface tension, d0 the liquid density, g0 the gravitational acceleration and H0 the height of the evaporator end above the condenser end. b0 is the radius of the narrow tubes divided by that of the wide ones. et is the height of the upper end after tilting divided by the original height, at unchanged flow length.
-/

open Real

namespace CapillaryLimitOfATubeWick

/-- The liquid density times the squared tube radius times the driving pressure (largest capillary pressure minus hydrostatic pressure) equals s0²/(g0·H0) times one minus the square of the relative deviation of the radius from s0/(d0·g0·H0). At fixed flow length, viscosity and latent heat, the capillary limit is proportional to this product. -/
theorem capillary_limit_complete_square (rr s0 d0 g0 H0 : ℝ) (hrr : 0 < rr) (hs0 : 0 < s0) (hd0 : 0 < d0) (hg0 : 0 < g0)
    (hH0 : 0 < H0) :
    d0 * rr ^ 2 * (2 * s0 / rr - d0 * g0 * H0) = s0 ^ 2 / (g0 * H0) * (1 - (rr * d0 * g0 * H0 / s0 - 1) ^ 2) := by
  field_simp
  ring

/-- When wide and narrow tubes each take half of the pore area, their contributions to the permeability, divided by the pore fraction, add up to rr²·(1 + b0²)/16. -/
theorem two_radius_wick_permeability_per_pore_fraction (rr b0 : ℝ) (hrr : 0 < rr) (hb0 : 0 < b0) :
    1 / (2 * π * rr ^ 2) * π * rr ^ 4 / 8 + 1 / (2 * π * b0 ^ 2 * rr ^ 2) * π * (b0 * rr) ^ 4 / 8 = rr ^ 2 * (1 + b0 ^ 2) / 16 := by
  field_simp
  ring

/-- In units of the greatest heat flow at the original height, a wick with the optimal radius for the new height has the limit 1/et, and the wick with the original optimal radius has 2 − et. The difference of the two is (1 − et)²/et. -/
theorem redesigned_minus_original_wick_limit (et : ℝ) (het : 0 < et) :
    1 / et - (2 - et) = (1 - et) ^ 2 / et := by
  field_simp
  ring

end CapillaryLimitOfATubeWick
